import Mathlib

/-!
# Sensitivity of fluoride layer growth to ionic and electronic conductivity

A compact layer of the fluoride MF₂ grows on a metal M in F₂ gas. F⁻ ions cross the layer towards the metal, and electrons cross in the opposite direction, so that the net current is zero. The metal ions are immobile, the reaction F + e⁻ ⇌ F⁻ is in equilibrium at both faces, and both conductivities are constant across the layer.

Here a is the ionic conductivity (due to F⁻) and b is the electronic conductivity, both positive. The expression a * b / (a + b) is the ambipolar conductivity. The layer thickness x after time t on initially bare metal follows x² = kt, where k is proportional to the ambipolar conductivity at fixed layer volume per F atom and fixed fall in F-atom chemical potential across the layer. The function log is the natural logarithm.
-/

open Real

namespace SensitivityOfFluorideLayerGrowthTo

/-- The logarithmic derivative of the ambipolar conductivity with respect to the ionic conductivity, ∂ln(ab/(a + b))/∂ln a at fixed b, equals the electronic fraction b/(a + b) of the summed conductivities. -/
theorem ionic_sensitivity_eq_electronic_fraction (a b : ℝ) (ha : 0 < a) (hb : 0 < b) :
    a * deriv (fun a ↦ log (a * b / (a + b))) a = b / (a + b) := by
  have hder : HasDerivAt (fun a ↦ log (a * b / (a + b))) _ a :=
    (((hasDerivAt_id' _).mul_const b).fun_div ((hasDerivAt_id' _).add_const b) (by positivity)).log (by positivity)
  rw [hder.deriv]
  field_simp
  ring

/-- The logarithmic derivative of the ambipolar conductivity with respect to the electronic conductivity, ∂ln(ab/(a + b))/∂ln b at fixed a, equals the ionic fraction a/(a + b) of the summed conductivities. -/
theorem electronic_sensitivity_eq_ionic_fraction (a b : ℝ) (ha : 0 < a) (hb : 0 < b) :
    b * deriv (fun b ↦ log (a * b / (a + b))) b = a / (a + b) := by
  have hder : HasDerivAt (fun b ↦ log (a * b / (a + b))) _ b :=
    (((hasDerivAt_id' _).const_mul a).fun_div ((hasDerivAt_id' _).const_add a) (by positivity)).log (by positivity)
  rw [hder.deriv]
  field_simp
  ring

end SensitivityOfFluorideLayerGrowthTo
